import Mathlib

/-!
# Charge sharing in a dynamic logic gate

The precharged output of a dynamic gate shares its charge with an internal node, initially at ground, through an NMOS transistor whose gate is held at the supply voltage. Capacitances and threshold voltage are constant, and there is no leakage. The flow ends when the node voltages are equal (equalisation) or when the transistor cuts off.

a is the capacitance of the internal node. In the first two theorems, v is the supply voltage, w the threshold voltage, and a·(v − w)/w the output capacitance at the boundary between the two regimes.

In the third theorem, w is instead the initial overdrive, supply minus threshold voltage. The transistor is saturated, with current g/2 times the overdrive squared; g is its transconductance parameter, t the time since turn-on, and ut the overdrive at time t, which is supply minus threshold minus internal node voltage.
-/

open Real

namespace ChargeSharingInADynamicLogic

/-- At the boundary output capacitance, the equalisation formula gives an output voltage drop equal to the threshold voltage. -/
theorem equalisation_drop_at_boundary_eq_threshold (v w a : ℝ) (hv : 0 < v) (hw : 0 < w) (ha : 0 < a) (hne : a + a * (v - w) / w ≠ 0) :
    v * a / (a + a * (v - w) / w) = w := by
  grind

/-- At the boundary output capacitance, the cut-off formula gives an output voltage drop equal to the threshold voltage. -/
theorem cutoff_drop_at_boundary_eq_threshold (v w a : ℝ) (hv : 0 < v) (hw : 0 < w) (ha : 0 < a) (hne : a * (v - w) / w ≠ 0) :
    a * (v - w) / (a * (v - w) / w) = w := by
  grind

/-- The overdrive w/(1 + g·w·t/(2a)) satisfies the charging equation of the internal node for a saturated transistor: a times its time derivative equals −g/2 times its square. -/
theorem overdrive_satisfies_saturation_equation (w a t g ut : ℝ) (hw : 0 < w) (ha : 0 < a) (ht : 0 < t) (hg : 0 < g)
    (eut : ut = w / (1 + g * w * t / (2 * a))) :
    a * deriv (fun t ↦ w / (1 + g * w * t / (2 * a))) t = (-g) * ut ^ 2 / 2 := by
  subst eut
  have hder : HasDerivAt (fun t ↦ w / (1 + g * w * t / (2 * a))) _ t :=
    (hasDerivAt_const _ w).fun_div ((((hasDerivAt_id' _).const_mul (g * w)).div_const (2 * a)).const_add 1) (by positivity)
  rw [hder.deriv]
  field_simp
  ring

end ChargeSharingInADynamicLogic
